import Mathlib

/-!
# Power-limited bandwidth of vertical links between two tiers

Two tiers are joined by vertical signal links, one per square cell of side p (the pitch). The allowed interface power per area is q, and the maximum bit rate per link is B. A link that is on draws the static power s plus an energy for each bit; a link that is off draws none, and switching is free. The power bound on the bit rate per area is q divided by the total energy per bit.

u is the energy per bit without wiring and static costs; only in the derivative with respect to r does it include wiring. Wiring adds k·p per bit. r is the bit rate of a link while on, and t is a common factor on k and s. In u + a, a is the rest of the total energy per bit; in a + z, a and z are its two parts.
-/

open Real

namespace PowerLimitedBandwidthOfVerticalLinks

/-- The power bound on the bit rate per area, q·r/(s + u·r), has the derivative q·s/(s + u·r)² with respect to the bit rate r of a link while on. -/
theorem deriv_power_bound_wrt_link_rate (q u s r : ℝ) (hq : 0 < q) (hu : 0 < u) (hs : 0 < s) (hr : 0 < r) :
    deriv (fun r ↦ q * r / (s + u * r)) r = q * s / (s + u * r) ^ 2 := by
  have hder : HasDerivAt (fun r ↦ q * r / (s + u * r)) _ r :=
    ((hasDerivAt_id' _).const_mul q).fun_div (((hasDerivAt_id' _).const_mul u).const_add s) (by positivity)
  rw [hder.deriv]
  ring

/-- With wiring and static costs scaled by t, the pitch at which the link-rate and power bounds are equal has the derivative k·B/(2q) + s/(2q·p₀) with respect to t at t = 0. Here p₀ = √(u·B/q) is this pitch without the two costs. -/
theorem deriv_crossover_pitch_at_zero_added_costs (B q u k s : ℝ) (hB : 0 < B) (hq : 0 < q) (hu : 0 < u) (hk : 0 < k) (hs : 0 < s) :
    deriv (fun t ↦ t * k * B / (2 * q) + √((t * k * B / q) ^ 2 / 4 + (u * B + t * s) / q)) 0 = k * B / (2 * q) + s / (2 * q * √(u * B / q)) := by
  have hder : HasDerivAt (fun t ↦ t * k * B / (2 * q) + √((t * k * B / q) ^ 2 / 4 + (u * B + t * s) / q)) _ 0 :=
    ((((hasDerivAt_id' _).mul_const k).mul_const B).div_const (2 * q)).fun_add ((((((((hasDerivAt_id' _).mul_const k).mul_const B).div_const q).fun_pow 2).div_const 4).fun_add ((((hasDerivAt_id' _).mul_const s).const_add (u * B)).div_const q)).sqrt (by positivity))
  rw [hder.deriv]
  ring

/-- The ratio of the two-term form (q/a)·(1 − z/a) to the full power bound q/(a + z) is 1 − (z/a)². -/
theorem two_term_power_bound_ratio (q a z : ℝ) (hq : 0 < q) (ha : 0 < a) (hz : 0 < z) :
    q / a * (1 - z / a) / (q / (a + z)) = 1 - (z / a) ^ 2 := by
  field_simp
  ring

/-- For links run at the bit rate B while on, the power bound on the bit rate per area has the derivative −q·k/(u + s/B)² with respect to the pitch p at p = 0. -/
theorem deriv_power_bound_wrt_pitch_at_zero (B q u k s : ℝ) (hB : 0 < B) (hq : 0 < q) (hu : 0 < u) (hk : 0 < k) (hs : 0 < s)
    (hne : u + k * 0 + s / B ≠ 0) :
    deriv (fun p ↦ q / (u + k * p + s / B)) 0 = (-q) * k / (u + s / B) ^ 2 := by
  have hder : HasDerivAt (fun p ↦ q / (u + k * p + s / B)) _ 0 :=
    (hasDerivAt_const _ q).fun_div ((((hasDerivAt_id' _).const_mul k).const_add u).add_const (s / B)) (by positivity)
  rw [hder.deriv]
  ring

/-- The power bound q/(u + a) has the derivative −q/a² with respect to the energy per bit u at u = 0, with the rest a of the energy per bit held fixed. -/
theorem deriv_power_bound_wrt_bit_energy_at_zero (q a : ℝ) (hq : 0 < q) (ha : 0 < a) (hne : 0 + a ≠ 0) :
    deriv (fun u ↦ q / (u + a)) 0 = (-q) / a ^ 2 := by
  have hder : HasDerivAt (fun u ↦ q / (u + a)) _ 0 :=
    (hasDerivAt_const _ q).fun_div ((hasDerivAt_id' _).add_const a) (by positivity)
  rw [hder.deriv]
  ring

end PowerLimitedBandwidthOfVerticalLinks
